import Mathlib

/-!
# RPA with exchange for a two-electron ion in two s functions

Two nonrelativistic electrons move around a fixed point nucleus of charge Z (3 for Li⁺), in atomic units. The basis is φ₁ = √(ζ³/π)·exp(−ζr), φ₂ = (3−2ζr)φ₁/√3. Both Zs and Zr denote Z; zs is any positive exponent ζ, and zr is ζ = Z−5/16, which makes φ₁ the model's Hartree–Fock orbital.

Taken as given are the one-electron element h₁₂ = ζ(ζ−Z)/√3 and the two-electron integrals (11|12) = 5ζ/(16√3) and K = (12|12) = ζ/8. For ζ = zr, the orbital energy gap is Δ = 2ζ²/3+ζ/4. The random-phase approximation (RPA) with exchange then has excitation matrix A with eigenvalues Aₛ = 2ζ²/3 (singlet) and Aₜ = 2ζ²/3−ζ/4 (three triplet modes), couplings ±K, and squared frequencies ω² = A²−K². For a stable reference, the ring coupled-cluster doubles correlation energy is (ωₛ+3ωₜ−Aₛ−3Aₜ)/4, with second-order term −K²/(2Δ).
-/

open Real

namespace RpaWithExchangeForATwo

/-- The off-diagonal Fock element h₁₂ + (11|12) equals ζ(ζ − Z + 5/16)/√3. -/
theorem off_diagonal_fock_element_eq (zs Zs : ℝ) (hzs : 0 < zs) (hZs : 0 < Zs) :
    zs * (zs - Zs) / √3 + 5 * zs / (16 * √3) = zs * (zs - Zs + 5 / 16) / √3 := by
  ring

/-- For ζ = Z − 5/16, the triplet stability eigenvalue Aₜ − K equals ζ(8Z − 7)/12. -/
theorem triplet_stability_eigenvalue_eq (Zr zr : ℝ) (hZr : 0 < Zr) (ezr : zr = Zr - 5 / 16) :
    2 * zr ^ 2 / 3 - zr / 4 - zr / 8 = zr * (8 * Zr - 7) / 12 := by
  subst ezr
  ring

/-- For ζ = Z − 5/16, the squared singlet frequency Aₛ² − K² equals ζ²(2Z − 1)(8Z − 1)/36. -/
theorem singlet_frequency_squared_eq (Zr zr : ℝ) (hZr : 0 < Zr) (ezr : zr = Zr - 5 / 16) :
    (2 * zr ^ 2 / 3) ^ 2 - (zr / 8) ^ 2 = zr ^ 2 * (2 * Zr - 1) * (8 * Zr - 1) / 36 := by
  subst ezr
  ring

/-- For ζ = Z − 5/16, the squared triplet frequency Aₜ² − K² equals ζ²(2Z − 1)(8Z − 7)/36. -/
theorem triplet_frequency_squared_eq (Zr zr : ℝ) (hZr : 0 < Zr) (ezr : zr = Zr - 5 / 16) :
    (2 * zr ^ 2 / 3 - zr / 4) ^ 2 - (zr / 8) ^ 2 = zr ^ 2 * (2 * Zr - 1) * (8 * Zr - 7) / 36 := by
  subst ezr
  ring

/-- For ζ = Z − 5/16, the sum Aₛ + 3Aₜ over the singlet and the three triplet modes equals ζ(32Z − 19)/12. -/
theorem excitation_matrix_trace_eq (Zr zr : ℝ) (hZr : 0 < Zr) (ezr : zr = Zr - 5 / 16) :
    2 * zr ^ 2 / 3 + 3 * (2 * zr ^ 2 / 3 - zr / 4) = zr * (32 * Zr - 19) / 12 := by
  subst ezr
  ring

/-- For ζ = Z − 5/16 and a nonzero gap Δ, the ratio K/(2Δ) of the exchange integral to twice the gap equals 3/[2(16Z + 1)]. -/
theorem exchange_integral_over_twice_gap_eq (Zr zr : ℝ) (hZr : 0 < Zr) (hne : 2 * (2 * zr ^ 2 / 3 + zr / 4) ≠ 0)
    (ezr : zr = Zr - 5 / 16) :
    zr / 8 / (2 * (2 * zr ^ 2 / 3 + zr / 4)) = 3 / (2 * (16 * Zr + 1)) := by
  subst ezr
  grind

end RpaWithExchangeForATwo
